import Mathlib

/-!
# Size and density of equal contact spots between two rough plates

Two rough, nominally flat plates are pressed together and touch only at scattered spots. For an estimate of spot size, all spots are taken as circular discs of the same radius. The symbol fr is the real contact area as a fraction of the apparent area, and nu is the number of spots that a straight line in the contact plane meets per unit length. Both are positive. The spot radius is written as 2·fr/(π·nu), and the number of spots per unit apparent area as π·nu²/(4·fr). A line meets a disc when the disc's centre lies within one radius on either side of it, so nu should equal twice the number density times the radius.
-/

open Real

namespace SizeAndDensityOfEqualContact

/-- Circular spots with radius 2·fr/(π·nu) and number density π·nu²/(4·fr) have a total area per unit apparent area equal to fr. -/
theorem equal_spots_cover_contact_fraction (nu fr : ℝ) (hnu : 0 < nu) (hfr : 0 < fr) :
    π * nu ^ 2 / (4 * fr) * π * (2 * fr / (π * nu)) ^ 2 = fr := by
  field_simp
  ring

/-- For the same radius and number density, twice the density times the radius equals nu, the number of spots met per unit length of a line. -/
theorem equal_spots_reproduce_line_count (nu fr : ℝ) (hnu : 0 < nu) (hfr : 0 < fr) :
    2 * (π * nu ^ 2 / (4 * fr)) * (2 * fr / (π * nu)) = nu := by
  field_simp
  ring

end SizeAndDensityOfEqualContact
